import Mathlib

/-!
# Turbidity of a fluid and Rayleigh scattering by linear molecules

Light is scattered once, without absorption, by a dilute fluid of linear molecules in thermal equilibrium, with uncorrelated orientations and only short-range positional correlations. Turbidity is scattered power per volume and incident intensity. The theorems are algebra and calculus steps in deriving it.

Here rr is the number density, Lw the vacuum wavelength, kw = 2π/Lw, Vol the scattering volume, kT Boltzmann's constant times temperature, and ww the dot product of the incident and scattered unit polarization vectors. With polarizability volumes a∥ along and a⊥ across the molecular axis, av = (a∥ + 2a⊥)/3 and gm = a∥ − a⊥. To first order in rr·av, the refractive index is n = 1 + 2π·rr·av and the relative permittivity ε = 1 + 4π·rr·av. Sz = kT/(∂p/∂rr), at fixed temperature, is the long-wavelength structure factor, with p the pressure. Bv is the second virial coefficient in p = rr·kT·(1 + Bv·rr).
-/

open Real

namespace TurbidityOfAFluidAndRayleigh

/-- With n − 1 = 2π·rr·av, the ideal-gas turbidity due to density fluctuations, 32π³(n − 1)²/(3·Lw⁴·rr), equals (8π/3)(2π/Lw)⁴·rr·av². -/
theorem rayleigh_turbidity_in_terms_of_polarizability (rr Lw av : ℝ) (hrr : 0 < rr) (hLw : 0 < Lw) (hav : 0 < av) :
    32 * π ^ 3 * (2 * π * rr * av) ^ 2 / (3 * Lw ^ 4 * rr) = 8 * π / 3 * (2 * π / Lw) ^ 4 * rr * av ^ 2 := by
  field_simp
  ring

/-- For scattering by orientation fluctuations, the product of the Born prefactor kw⁴/(16π²·Vol), the squared coupling to the permittivity (8π·rr·gm/15)², the mean square Fourier amplitude Vol·kT/K at stiffness K = 2·rr·kT/15, and the polarization factor (3 + ww²)/6 equals kw⁴·rr·gm²·(3 + ww²)/45. -/
theorem orientational_scattering_ratio_simplifies (kw rr Vol kT gm ww : ℝ) (hkw : 0 < kw) (hrr : 0 < rr) (hVol : 0 < Vol) (hkT : 0 < kT)
    (hgm : 0 < gm) :
    kw ^ 4 / (16 * π ^ 2 * Vol) * (8 * π * rr * gm / 15) ^ 2 * (Vol * kT / (2 * rr * kT / 15)) * (3 + ww ^ 2) / 6 = kw ^ 4 * rr * gm ^ 2 * (3 + ww ^ 2) / 45 := by
  field_simp
  ring

/-- For ε = 1 + 4π·rr·av, the molecular expression (8π/3)(2π/Lw)⁴·rr²·av² equals the Einstein–Smoluchowski expression (8π³/(3·Lw⁴))(rr·∂ε/∂rr)². Each is the coefficient of kT times the isothermal compressibility in the turbidity due to density fluctuations. -/
theorem molecular_density_term_matches_einstein_smoluchowski (rr Lw av : ℝ) (hrr : 0 < rr) (hLw : 0 < Lw) (hav : 0 < av) :
    8 * π / 3 * (2 * π / Lw) ^ 4 * rr ^ 2 * av ^ 2 = 8 * π ^ 3 / (3 * Lw ^ 4) * (rr * deriv (fun rr ↦ 1 + 4 * π * rr * av) rr) ^ 2 := by
  have hder : HasDerivAt (fun rr ↦ 1 + 4 * π * rr * av) _ rr :=
    (((hasDerivAt_id' _).const_mul (4 * π)).mul_const av).const_add 1
  rw [hder.deriv]
  ring

/-- If the depolarization ratio for unpolarized incident light is δ = 6·gm²/(45·av²·Sz + 7·gm²), with 6 − 7δ ≠ 0, then 45δ/(6 − 7δ) = gm²/(av²·Sz). -/
theorem anisotropy_from_depolarization_ratio (av gm Sz : ℝ) (hav : 0 < av) (hgm : 0 < gm) (hSz : 0 < Sz)
    (hne : 6 - 7 * (6 * gm ^ 2 / (45 * av ^ 2 * Sz + 7 * gm ^ 2)) ≠ 0) :
    45 * (6 * gm ^ 2 / (45 * av ^ 2 * Sz + 7 * gm ^ 2)) / (6 - 7 * (6 * gm ^ 2 / (45 * av ^ 2 * Sz + 7 * gm ^ 2))) = gm ^ 2 / (av ^ 2 * Sz) := by
  field_simp
  ring

/-- For the depolarization ratio δ = 6·gm²/(45·av²·Sz + 7·gm²), with 6 − 7δ ≠ 0, the King factor (6 + 3δ)/(6 − 7δ) equals 1 + 2·gm²/(9·av²·Sz). -/
theorem king_factor_in_terms_of_anisotropy (av gm Sz : ℝ) (hav : 0 < av) (hgm : 0 < gm) (hSz : 0 < Sz)
    (hne : 6 - 7 * (6 * gm ^ 2 / (45 * av ^ 2 * Sz + 7 * gm ^ 2)) ≠ 0) :
    (6 + 3 * (6 * gm ^ 2 / (45 * av ^ 2 * Sz + 7 * gm ^ 2))) / (6 - 7 * (6 * gm ^ 2 / (45 * av ^ 2 * Sz + 7 * gm ^ 2))) = 1 + 2 * gm ^ 2 / (9 * av ^ 2 * Sz) := by
  field_simp
  ring

/-- For the equation of state p = rr·kT·(1 + Bv·rr) with Bv > 0, the long-wavelength structure factor kT/(∂p/∂rr) equals 1/(1 + 2·Bv·rr). -/
theorem structure_factor_of_second_virial_gas (rr kT Bv : ℝ) (hrr : 0 < rr) (hkT : 0 < kT) (hBv : 0 < Bv)
    (hne : deriv (fun rr ↦ rr * kT * (1 + Bv * rr)) rr ≠ 0) :
    kT / deriv (fun rr ↦ rr * kT * (1 + Bv * rr)) rr = 1 / (1 + 2 * Bv * rr) := by
  have hder : HasDerivAt (fun rr ↦ rr * kT * (1 + Bv * rr)) _ rr :=
    ((hasDerivAt_id' _).mul_const kT).fun_mul (((hasDerivAt_id' _).const_mul Bv).const_add 1)
  rw [hder.deriv]
  field_simp
  ring

end TurbidityOfAFluidAndRayleigh
